import Mathlib

/-!
# Sensitivity of the steady recession rate of a polished copper–oxide array

An array of copper lines in silicon dioxide is polished at fixed pad speed and fixed nominal pressure. Each material's removal rate is proportional to its local pressure, with the same coefficient as on a blanket film, and the pressure is uniform over each material. The area-weighted pressures add up to the nominal pressure. In the steady state both surfaces recede at the same rate Rf, which gives Rf = 1 / (d/u + (1 − d)/w). Here d is the area fraction of the metal, u the blanket removal rate of the metal and w that of the oxide, both at the nominal pressure. The metal carries the fraction d·Rf/u of the total load, and the oxide the fraction (1 − d)·Rf/w.
-/

open Real

namespace SensitivityOfTheSteadyRecessionRate

/-- The derivative of the logarithm of the steady recession rate with respect to the logarithm of the metal's blanket rate, at fixed area fraction and oxide blanket rate, equals the metal's share of the load. -/
theorem sensitivity_to_metal_rate_eq_metal_load_share (d u w Rf : ℝ) (hd : 0 < d) (hu : 0 < u) (hw : 0 < w) (hne : d / u + (1 - d) / w ≠ 0)
    (eRf : Rf = 1 / (d / u + (1 - d) / w)) :
    u * deriv (fun u ↦ log (1 / (d / u + (1 - d) / w))) u = d * Rf / u := by
  subst eRf
  have hder : HasDerivAt (fun u ↦ log (1 / (d / u + (1 - d) / w))) _ u :=
    ((hasDerivAt_const _ 1).fun_div (((hasDerivAt_const _ d).fun_div (hasDerivAt_id' _) (by positivity)).add_const ((1 - d) / w)) hne).log (by positivity)
  rw [hder.deriv]
  field_simp
  ring

/-- The derivative of the logarithm of the steady recession rate with respect to the logarithm of the oxide's blanket rate, at fixed area fraction and metal blanket rate, equals the oxide's share of the load. -/
theorem sensitivity_to_oxide_rate_eq_oxide_load_share (d u w Rf : ℝ) (hd : 0 < d) (hu : 0 < u) (hw : 0 < w) (hne : d / u + (1 - d) / w ≠ 0)
    (eRf : Rf = 1 / (d / u + (1 - d) / w)) :
    w * deriv (fun w ↦ log (1 / (d / u + (1 - d) / w))) w = (1 - d) * Rf / w := by
  subst eRf
  have hder : HasDerivAt (fun w ↦ log (1 / (d / u + (1 - d) / w))) _ w :=
    ((hasDerivAt_const _ 1).fun_div (((hasDerivAt_const _ (1 - d)).fun_div (hasDerivAt_id' _) (by positivity)).const_add (d / u)) hne).log (by positivity)
  rw [hder.deriv]
  field_simp
  ring

end SensitivityOfTheSteadyRecessionRate
